import Mathlib

/-!
# Boundary values of the steady water profile in an organotin resist film

During a bake, water enters an organotin resist film of thickness h1 through its top surface. The film lies on a substrate that neither takes up nor passes water. Water diffuses with diffusivity D and is consumed by hydrolysis of Sn–X groups (X is a hydrolysable ligand); the resulting Sn–OH groups condense at once to Sn–O–Sn bridges. The net consumption of water is taken as first order, with a constant rate constant k, and the water profile as steady.

With z the depth below the top surface and cs the water concentration in the film at that surface, the model's concentration profile is

c(z) = cs · cosh(√(k/D) · (h1 − z)) / cosh(√(k/D) · h1).

The quantities h1, D, k and cs are positive. The two theorems check this profile's boundary conditions at the top surface, z = 0, and at the substrate, z = h1.
-/

open Real

namespace BoundaryValuesOfTheSteadyWater

/-- At the top surface, z = 0, the water concentration profile takes the value cs. -/
theorem water_concentration_at_top_eq_surface_value (h1 D k cs : ℝ) (hh1 : 0 < h1) (hD : 0 < D) (hk : 0 < k) (hcs : 0 < cs) :
    cs * cosh (√(k / D) * (h1 - 0)) / cosh (√(k / D) * h1) = cs := by
  field_simp
  ring

/-- At the substrate, z = h1, the derivative of the water concentration profile with respect to the depth z is zero. -/
theorem water_concentration_gradient_zero_at_substrate (h1 D k cs : ℝ) (hh1 : 0 < h1) (hD : 0 < D) (hk : 0 < k) (hcs : 0 < cs) :
    deriv (fun z ↦ cs * cosh (√(k / D) * (h1 - z)) / cosh (√(k / D) * h1)) h1 = 0 := by
  have hder : HasDerivAt (fun z ↦ cs * cosh (√(k / D) * (h1 - z)) / cosh (√(k / D) * h1)) _ h1 :=
    ((((hasDerivAt_id' _).const_sub h1).const_mul (√(k / D))).cosh.const_mul cs).div_const (cosh (√(k / D) * h1))
  rw [hder.deriv]
  norm_num

end BoundaryValuesOfTheSteadyWater
